import Mathlib

/-!
# Low-field and high-field forms of the Drude Hall conductance

A conducting film lies in a magnetic field B normal to its plane. A group of electrons in it obeys the classical Drude law with a single mobility μ. The Hall conductance σ_xy of the group, taken positive for electrons, is then its zero-field conductance times z/(1 + z²). Here z is the dimensionless product μB, taken as positive. The theorems are algebraic identities for this factor, with the Drude law as the premise behind it. They split the factor into two leading terms, in powers of z or of 1/z, and an exact remainder.
-/

open Real

namespace LowFieldAndHighFieldForms

/-- The Drude Hall factor z/(1 + z²) equals the low-field terms z − z³ plus the exact remainder z⁵/(1 + z²). -/
theorem hall_factor_eq_low_field_terms_add_remainder (z : ℝ) (hz : 0 < z) :
    z / (1 + z ^ 2) = z - z ^ 3 + z ^ 5 / (1 + z ^ 2) := by
  field_simp
  ring

/-- The Drude Hall factor z/(1 + z²) equals the high-field terms 1/z − 1/z³ plus the exact remainder 1/[z³(1 + z²)]. -/
theorem hall_factor_eq_high_field_terms_add_remainder (z : ℝ) (hz : 0 < z) :
    z / (1 + z ^ 2) = 1 / z - 1 / z ^ 3 + 1 / (z ^ 3 * (1 + z ^ 2)) := by
  field_simp
  ring

end LowFieldAndHighFieldForms
